import Mathlib

/-!
# Trap-assisted Auger recombination in a semiconductor

In a uniform semiconductor with Boltzmann statistics at one temperature, Nt single-level traps per volume capture electrons (density n) and holes (density p). The energy goes to phonons or photons (coefficient Bn for electron capture, Bp for hole capture), to an electron (T1, T3) or to a hole (T2, T4). Detailed balance fixes the inverse processes through n1 and p1, the values of n and p with the Fermi level at the effective trap level. The total capture coefficients are cel for electrons and cho for holes; den is the common denominator of the steady-state trap occupation fss (fraction holding an electron) and net recombination rate per volume Uss. In equilibrium, n and p are n0 and p0; d is the excess of each. C is the coefficient of band Auger recombination giving its energy to a second electron, and kap is Nt/n0.
-/

open Real

namespace TrapAssistedAugerRecombinationInA

/-- At the trap occupation fss, the rate of the three electron capture processes minus that of their inverses equals Uss. -/
theorem net_electron_capture_eq_recombination_rate (n p n1 p1 Nt Bn Bp T1 T2 T3 T4 cel cho den Uss fss : ℝ) (hn : 0 < n) (hp : 0 < p)
    (hn1 : 0 < n1) (hp1 : 0 < p1) (hNt : 0 < Nt) (hBn : 0 < Bn) (hBp : 0 < Bp) (hT1 : 0 < T1)
    (hT2 : 0 < T2) (hT3 : 0 < T3) (hT4 : 0 < T4) (ecel : cel = Bn + T1 * n + T2 * p)
    (echo : cho = Bp + T3 * n + T4 * p) (eden : den = cel * (n + n1) + cho * (p + p1))
    (eUss : Uss = Nt * cel * cho * (n * p - n1 * p1) / den)
    (efss : fss = (cel * n + cho * p1) / den) :
    Nt * (Bn * n * (1 - fss) + T1 * n ^ 2 * (1 - fss) + T2 * n * p * (1 - fss) - Bn * n1 * fss - T1 * n1 * n * fss - T2 * n1 * p * fss) = Uss := by
  subst efss eUss eden echo ecel
  field_simp
  ring

/-- At the trap occupation fss, the rate of the three hole capture processes minus that of their inverses equals Uss. -/
theorem net_hole_capture_eq_recombination_rate (n p n1 p1 Nt Bn Bp T1 T2 T3 T4 cel cho den Uss fss : ℝ) (hn : 0 < n) (hp : 0 < p)
    (hn1 : 0 < n1) (hp1 : 0 < p1) (hNt : 0 < Nt) (hBn : 0 < Bn) (hBp : 0 < Bp) (hT1 : 0 < T1)
    (hT2 : 0 < T2) (hT3 : 0 < T3) (hT4 : 0 < T4) (ecel : cel = Bn + T1 * n + T2 * p)
    (echo : cho = Bp + T3 * n + T4 * p) (eden : den = cel * (n + n1) + cho * (p + p1))
    (eUss : Uss = Nt * cel * cho * (n * p - n1 * p1) / den)
    (efss : fss = (cel * n + cho * p1) / den) :
    Nt * (Bp * p * fss + T3 * n * p * fss + T4 * p ^ 2 * fss - Bp * p1 * (1 - fss) - T3 * p1 * n * (1 - fss) - T4 * p1 * p * (1 - fss)) = Uss := by
  subst efss eUss eden echo ecel
  field_simp
  ring

/-- For the low-injection trap lifetime 1/(Nt·(Bp + T3·n0)) of strongly n-type material, the negative logarithmic slope against n0 at fixed Nt is T3·n0/(Bp + T3·n0). -/
theorem lifetime_exponent_at_fixed_trap_density (Nt Bp T3 n0 : ℝ) (hNt : 0 < Nt) (hBp : 0 < Bp) (hT3 : 0 < T3) (hn0 : 0 < n0) :
    (-n0) * deriv (fun n0 ↦ log (1 / (Nt * (Bp + T3 * n0)))) n0 = T3 * n0 / (Bp + T3 * n0) := by
  have hder : HasDerivAt (fun n0 ↦ log (1 / (Nt * (Bp + T3 * n0)))) _ n0 :=
    ((hasDerivAt_const _ 1).fun_div ((((hasDerivAt_id' _).const_mul T3).const_add Bp).const_mul Nt) (by positivity)).log (by positivity)
  rw [hder.deriv]
  field_simp
  ring

/-- If the trap density is kap·n0 with constant kap, the negative logarithmic slope of the same lifetime against n0 is 1 + T3·n0/(Bp + T3·n0). -/
theorem lifetime_exponent_with_traps_proportional_to_doping (Bp T3 n0 kap : ℝ) (hBp : 0 < Bp) (hT3 : 0 < T3) (hn0 : 0 < n0) (hkap : 0 < kap) :
    (-n0) * deriv (fun n0 ↦ log (1 / (kap * n0 * (Bp + T3 * n0)))) n0 = 1 + T3 * n0 / (Bp + T3 * n0) := by
  have hder : HasDerivAt (fun n0 ↦ log (1 / (kap * n0 * (Bp + T3 * n0)))) _ n0 :=
    ((hasDerivAt_const _ 1).fun_div (((hasDerivAt_id' _).const_mul kap).fun_mul (((hasDerivAt_id' _).const_mul T3).const_add Bp)) (by positivity)).log (by positivity)
  rw [hder.deriv]
  field_simp
  ring

/-- The derivative of the net band Auger recombination rate with respect to the excess density d, taken at d = 0, is C·n0·(n0 + p0). -/
theorem band_auger_rate_deriv_at_zero_excess (n0 p0 C : ℝ) (hn0 : 0 < n0) (hp0 : 0 < p0) (hC : 0 < C) :
    deriv (fun d ↦ C * (n0 + d) * ((n0 + d) * (p0 + d) - n0 * p0)) 0 = C * n0 * (n0 + p0) := by
  have hder : HasDerivAt (fun d ↦ C * (n0 + d) * ((n0 + d) * (p0 + d) - n0 * p0)) _ 0 :=
    (((hasDerivAt_id' _).const_add n0).const_mul C).fun_mul ((((hasDerivAt_id' _).const_add n0).fun_mul ((hasDerivAt_id' _).const_add p0)).sub_const (n0 * p0))
  rw [hder.deriv]
  ring

end TrapAssistedAugerRecombinationInA
